import Mathlib

/-!
# Effective nuclear fields for an electron spin coupled to a spin-1/2 nucleus

An electron spin S = 1/2 with isotropic g factor has an axial hyperfine coupling to a nuclear spin I = 1/2 in a field B₀ along z. At high field, to first order, the rotating-frame Hamiltonian divided by ħ is Ω Sz + wI Iz + As SzIz + Bs SzIx, with Ω the electron resonance offset. Here wI = −gn μN B₀/ħ is the signed nuclear Zeeman frequency, As = a + T(3cos²θ − 1) and Bs = 3T sin θ cos θ, where a and T are the isotropic and anisotropic couplings and θ is the angle between hyperfine axis and field. In the electron manifolds α (mS = +1/2) and β (mS = −1/2), the nucleus sees effective fields, in angular frequency units, with (x, z) components (Bs/2, wI + As/2) and (−Bs/2, wI − As/2). Their squared lengths wa2 and wb2 are the squared nuclear frequencies ωα² and ωβ².
-/

open Real

namespace EffectiveNuclearFieldsForAnElectron

/-- The cross term of the two effective fields, x component in α times z component in β minus z component in α times x component in β, equals Bs·wI. The coupling As cancels. -/
theorem effective_fields_cross_term_eq (wI As Bs : ℝ) :
    Bs / 2 * (wI - As / 2) + (wI + As / 2) * (Bs / 2) = Bs * wI := by
  ring

/-- The square of the cross term Bs·wI of the two effective fields plus the square of their scalar product wI² − (As² + Bs²)/4 equals the product wa2·wb2 of the squared nuclear frequencies. -/
theorem cross_sq_add_dot_sq_eq_product_of_squared_nuclear_frequencies (wI As Bs wa2 wb2 : ℝ) (ewa2 : wa2 = (wI + As / 2) ^ 2 + Bs ^ 2 / 4)
    (ewb2 : wb2 = (wI - As / 2) ^ 2 + Bs ^ 2 / 4) :
    (Bs * wI) ^ 2 + (wI ^ 2 - (As ^ 2 + Bs ^ 2) / 4) ^ 2 = wa2 * wb2 := by
  subst ewb2 ewa2
  ring

end EffectiveNuclearFieldsForAnElectron
